import Mathlib

/-!
# Electron current over a heterojunction spike

Under forward bias V, nondegenerate electrons cross a conduction-band spike from an n-type semiconductor (side 2) to a p-type one (side 1). Tunnelling is neglected, the electron quasi-Fermi level is flat across each depletion layer, and electrons recombine only in the long neutral p region. In units of kT, u is qV, de the conduction-band step, b1 the remaining band bending on side 1, fe and fp the electron and hole quasi-Fermi levels at the neutral p edge, and ep the side-1 conduction band edge (first theorem: at the interface; second: in the neutral region). g1 and g2 are the effective conduction-band densities of states, vv is √(kT/2πm₂) with side 2's electron mass m₂, D and L are the electron diffusion coefficient and length, nn and d0 the equilibrium and excess electron densities at the neutral edge, ga = (g1/g2)·exp(de − b1)/vv and gb = L/D.
-/

open Real

namespace ElectronCurrentOverAHeterojunctionSpike

/-- With one common Fermi level, the electron density at the interface on side 2 equals that on side 1 times (g2/g1)·exp(−de). -/
theorem equilibrium_interface_density_relation (g1 g2 de ep fe : ℝ) (hg1 : 0 < g1) (hg2 : 0 < g2) (hde : 0 < de) (hep : 0 < ep)
    (hfe : 0 < fe) :
    g2 * exp (fe - (ep + de)) = g1 * exp (fe - ep) * (g2 / g1) * exp (-de) := by
  simp only [Real.exp_add, Real.exp_sub, Real.exp_neg]
  field_simp

/-- The net emission flux, written with the electron densities on both sides of the interface, equals vv·(g2/g1)·exp(−(de − b1)) times the difference between exp(u) times the equilibrium density at the neutral p edge and the actual density there. -/
theorem net_emission_flux_from_neutral_edge_density (u g1 g2 vv de b1 ep fe fp : ℝ) (hu : 0 < u) (hg1 : 0 < g1) (hg2 : 0 < g2) (hvv : 0 < vv)
    (hde : 0 < de) (hb1 : 0 < b1) (hep : 0 < ep) (hfe : 0 < fe) (hfp : 0 < fp) :
    vv * (g2 * exp (fp + u - (ep - b1 + de)) - g1 * exp (fe - (ep - b1)) * (g2 / g1) * exp (-de)) = vv * (g2 / g1) * exp (-(de - b1)) * (g1 * exp (fp - ep) * exp u - g1 * exp (fe - ep)) := by
  simp only [Real.exp_add, Real.exp_sub, Real.exp_neg]
  field_simp

/-- For an excess electron density d0·exp(−x/L) at distance x into the neutral p region, the diffusion flux at x = 0 is D·d0/L. -/
theorem diffusion_flux_at_neutral_edge (L D d0 : ℝ) (hL : 0 < L) (hD : 0 < D) (hd0 : 0 < d0) :
    (-D) * deriv (fun x ↦ d0 * exp ((-x) / L)) 0 = D * d0 / L := by
  have hder : HasDerivAt (fun x ↦ d0 * exp ((-x) / L)) _ 0 :=
    ((hasDerivAt_id' _).fun_neg.div_const L).exp.const_mul d0
  rw [hder.deriv]
  simp
  ring

/-- With the neutral-edge electron density nn·(exp(u) + ga/gb)/(1 + ga/gb), the emission flux equals nn·(exp(u) − 1)/(ga + gb). -/
theorem emission_flux_eq_series_formula (u ga gb nn : ℝ) (hu : 0 < u) (hga : 0 < ga) (hgb : 0 < gb) (hnn : 0 < nn) :
    (nn * exp u - nn * (exp u + ga / gb) / (1 + ga / gb)) / ga = nn * (exp u - 1) / (ga + gb) := by
  field_simp
  ring

/-- With the neutral-edge electron density nn·(exp(u) + ga/gb)/(1 + ga/gb), the diffusion flux into the p region equals nn·(exp(u) − 1)/(ga + gb). -/
theorem diffusion_flux_eq_series_formula (u ga gb nn : ℝ) (hu : 0 < u) (hga : 0 < ga) (hgb : 0 < gb) (hnn : 0 < nn) :
    (nn * (exp u + ga / gb) / (1 + ga / gb) - nn) / gb = nn * (exp u - 1) / (ga + gb) := by
  field_simp
  ring

end ElectronCurrentOverAHeterojunctionSpike
